import Mathlib

/-!
# Cut-off frequency of a thin-film transistor with gate overlaps

An n-channel thin-film transistor with grounded source has channel length L, width w and insulator capacitance per area Ci. Its gate overlaps each contact by a length ov, forming parallel-plate capacitors without fringing fields. Premises: gradual channel, drift current, constant mobility m, constant threshold voltage h1, quasi-static charge, fixed channel length in saturation, no contact resistance or gate leakage.

Gate and drain voltages are g and d, v = g − h1 is the overdrive, and b is the overdrive at the drain end, zero in saturation. The theorems take as given the saturation current m·Ci·w·v²/(2L), the channel charge magnitude 2·Ci·w·L·(v² + v·b + b²)/(3(v + b)) and, up to a constant, the saturated gate charge 2·Ci·w·L·(g − h1)/3 + Ci·w·ov·g + Ci·w·ov·(g − d). The cut-off frequency fs is where small-signal channel and gate currents have equal magnitude, excluding drain displacement current.
-/

open Real

namespace CutOffFrequencyOfAThin

/-- The transconductance, the derivative of the saturation current with respect to the overdrive v, is m·Ci·w·v/L. -/
theorem transconductance_in_saturation (L w Ci m v : ℝ) (hL : 0 < L) (hw : 0 < w) (hCi : 0 < Ci) (hm : 0 < m) (hv : 0 < v) :
    deriv (fun v ↦ m * Ci * w * v ^ 2 / (2 * L)) v = m * Ci * w * v / L := by
  have hder : HasDerivAt (fun v ↦ m * Ci * w * v ^ 2 / (2 * L)) _ v :=
    (((hasDerivAt_id' _).fun_pow 2).const_mul (m * Ci * w)).div_const (2 * L)
  rw [hder.deriv]
  ring

/-- At fixed v, the derivative of the channel charge with respect to the drain-end overdrive b vanishes at the onset of saturation, b = 0. -/
theorem channel_charge_stationary_at_saturation_onset (L w Ci v : ℝ) (hL : 0 < L) (hw : 0 < w) (hCi : 0 < Ci) (hv : 0 < v)
    (hne : 3 * (v + 0) ≠ 0) :
    deriv (fun b ↦ 2 * Ci * w * L * (v ^ 2 + v * b + b ^ 2) / (3 * (v + b))) 0 = 0 := by
  have hder : HasDerivAt (fun b ↦ 2 * Ci * w * L * (v ^ 2 + v * b + b ^ 2) / (3 * (v + b))) _ 0 :=
    (((((hasDerivAt_id' _).const_mul v).const_add (v ^ 2)).fun_add ((hasDerivAt_id' _).fun_pow 2)).const_mul (2 * Ci * w * L)).fun_div (((hasDerivAt_id' _).const_add v).const_mul 3) (by positivity)
  rw [hder.deriv]
  ring

/-- The total gate capacitance in saturation, the derivative of the gate charge with respect to the gate voltage at fixed drain voltage, is Ci·w·(2L/3 + 2·ov). -/
theorem gate_capacitance_in_saturation (L ov w Ci d g h1 : ℝ) (hL : 0 < L) (hov : 0 < ov) (hw : 0 < w) (hCi : 0 < Ci)
    (hd : 0 < d) (hg : 0 < g) (hh1 : 0 < h1) :
    deriv (fun g ↦ 2 * Ci * w * L * (g - h1) / 3 + Ci * w * ov * g + Ci * w * ov * (g - d)) g = Ci * w * (2 * L / 3 + 2 * ov) := by
  have hder : HasDerivAt (fun g ↦ 2 * Ci * w * L * (g - h1) / 3 + Ci * w * ov * g + Ci * w * ov * (g - d)) _ g :=
    (((((hasDerivAt_id' _).sub_const h1).const_mul (2 * Ci * w * L)).div_const 3).fun_add ((hasDerivAt_id' _).const_mul (Ci * w * ov))).fun_add (((hasDerivAt_id' _).sub_const d).const_mul (Ci * w * ov))
  rw [hder.deriv]
  ring

/-- The gate-drain capacitance in saturation, minus the derivative of the gate charge with respect to the drain voltage at fixed gate voltage, is Ci·w·ov, the capacitance of one overlap. -/
theorem gate_drain_capacitance_eq_overlap_capacitance (L ov w Ci d g h1 : ℝ) (hL : 0 < L) (hov : 0 < ov) (hw : 0 < w) (hCi : 0 < Ci)
    (hd : 0 < d) (hg : 0 < g) (hh1 : 0 < h1) :
    -deriv (fun d ↦ 2 * Ci * w * L * (g - h1) / 3 + Ci * w * ov * g + Ci * w * ov * (g - d)) d = Ci * w * ov := by
  have hder : HasDerivAt (fun d ↦ 2 * Ci * w * L * (g - h1) / 3 + Ci * w * ov * g + Ci * w * ov * (g - d)) _ d :=
    (((hasDerivAt_id' _).const_sub g).const_mul (Ci * w * ov)).const_add (2 * Ci * w * L * (g - h1) / 3 + Ci * w * ov * g)
  rw [hder.deriv]
  ring

/-- In saturation, the transconductance divided by 2π times the gate capacitance equals fs = m·v/(2π·L·(2L/3 + 2·ov)), in which Ci and w have cancelled. -/
theorem cutoff_frequency_from_transconductance_and_gate_capacitance (L ov w Ci m v d g h1 fs : ℝ) (hL : 0 < L) (hov : 0 < ov) (hw : 0 < w) (hCi : 0 < Ci)
    (hm : 0 < m) (hv : 0 < v) (hd : 0 < d) (hg : 0 < g) (hh1 : 0 < h1)
    (hne : 2 * π * deriv (fun g ↦ 2 * Ci * w * L * (g - h1) / 3 + Ci * w * ov * g + Ci * w * ov * (g - d)) g ≠ 0)
    (efs : fs = m * v / (2 * π * L * (2 * L / 3 + 2 * ov))) :
    deriv (fun v ↦ m * Ci * w * v ^ 2 / (2 * L)) v / (2 * π * deriv (fun g ↦ 2 * Ci * w * L * (g - h1) / 3 + Ci * w * ov * g + Ci * w * ov * (g - d)) g) = fs := by
  subst efs
  have hder1 : HasDerivAt (fun v ↦ m * Ci * w * v ^ 2 / (2 * L)) _ v :=
    (((hasDerivAt_id' _).fun_pow 2).const_mul (m * Ci * w)).div_const (2 * L)
  have hder2 : HasDerivAt (fun g ↦ 2 * Ci * w * L * (g - h1) / 3 + Ci * w * ov * g + Ci * w * ov * (g - d)) _ g :=
    (((((hasDerivAt_id' _).sub_const h1).const_mul (2 * Ci * w * L)).div_const 3).fun_add ((hasDerivAt_id' _).const_mul (Ci * w * ov))).fun_add (((hasDerivAt_id' _).sub_const d).const_mul (Ci * w * ov))
  rw [hder1.deriv, hder2.deriv]
  field_simp
  ring

/-- Without overlaps, the cut-off frequency equals 1/(π·τ), where the mean transit time τ is the saturated channel charge 2·Ci·w·L·v/3 divided by the saturation current. -/
theorem cutoff_without_overlap_eq_inv_pi_mul_transit_time (L w Ci m v : ℝ) (hL : 0 < L) (hw : 0 < w) (hCi : 0 < Ci) (hm : 0 < m) (hv : 0 < v)
    (hne : 2 * π * L * (2 * L / 3 + 2 * 0) ≠ 0) :
    m * v / (2 * π * L * (2 * L / 3 + 2 * 0)) = 1 / (π * (2 * Ci * w * L * v / 3) / (m * Ci * w * v ^ 2 / (2 * L))) := by
  field_simp
  ring

/-- The cut-off frequency with overlaps is the overlap-free value 3·m·v/(4π·L²) divided by 1 + 3·ov/L. -/
theorem overlap_reduction_of_cutoff_frequency (L ov m v fs : ℝ) (hL : 0 < L) (hov : 0 < ov) (hm : 0 < m) (hv : 0 < v)
    (efs : fs = m * v / (2 * π * L * (2 * L / 3 + 2 * ov))) :
    fs = 3 * m * v / (4 * π * L ^ 2) / (1 + 3 * ov / L) := by
  subst efs
  field_simp
  ring

/-- At fixed mobility, overdrive and overlap, the local scaling exponent, −L times the derivative of the logarithm of the cut-off frequency with respect to L, is 1 + L/(L + 3·ov). -/
theorem local_scaling_exponent_of_cutoff_frequency (L ov m v : ℝ) (hL : 0 < L) (hov : 0 < ov) (hm : 0 < m) (hv : 0 < v) :
    (-L) * deriv (fun L ↦ log (m * v / (2 * π * L * (2 * L / 3 + 2 * ov)))) L = 1 + L / (L + 3 * ov) := by
  have hder : HasDerivAt (fun L ↦ log (m * v / (2 * π * L * (2 * L / 3 + 2 * ov)))) _ L :=
    ((hasDerivAt_const _ (m * v)).fun_div (((hasDerivAt_id' _).const_mul (2 * π)).fun_mul ((((hasDerivAt_id' _).const_mul 2).div_const 3).add_const (2 * ov))) (by positivity)).log (by positivity)
  rw [hder.deriv]
  field_simp
  ring

/-- Halving the channel length at fixed overlap, mobility and overdrive multiplies the cut-off frequency by 4(L + 3·ov)/(L + 6·ov). -/
theorem cutoff_gain_from_halving_channel_length (L ov m v fs : ℝ) (hL : 0 < L) (hov : 0 < ov) (hm : 0 < m) (hv : 0 < v)
    (efs : fs = m * v / (2 * π * L * (2 * L / 3 + 2 * ov))) :
    m * v / (2 * π * (L / 2) * (2 * (L / 2) / 3 + 2 * ov)) / fs = 4 * (L + 3 * ov) / (L + 6 * ov) := by
  subst efs
  field_simp
  ring

/-- Halving both overlaps at fixed channel length, mobility and overdrive multiplies the cut-off frequency by (2L + 6·ov)/(2L + 3·ov). -/
theorem cutoff_gain_from_halving_overlaps (L ov m v fs : ℝ) (hL : 0 < L) (hov : 0 < ov) (hm : 0 < m) (hv : 0 < v)
    (efs : fs = m * v / (2 * π * L * (2 * L / 3 + 2 * ov))) :
    m * v / (2 * π * L * (2 * L / 3 + 2 * (ov / 2))) / fs = (2 * L + 6 * ov) / (2 * L + 3 * ov) := by
  subst efs
  field_simp
  ring

end CutOffFrequencyOfAThin
